import Mathlib

/-!
# Thinning and drying of a liquid film on a spinning wafer

A Newtonian liquid film of kinematic viscosity n lies on a wafer spinning at angular speed w. Viscous stress balances the centrifugal force, with no slip at the wafer and no shear at the surface; inertia, Coriolis force, gravity and surface tension are neglected. At distance r from the axis, a film of uniform thickness y carries the volume flux q = w²ry³/(3n) per unit length of circumference. With evaporation lowering the surface at constant speed e, the thickness h obeys dh/dt = −kh³ − e, where t is time and k = 2w²/(3n). The variable x is the thickness in units of h* = (e/k)^(1/3). The drying time is h*/e times the integral of 1/(1+x³) from 0 to the scaled initial thickness. In the theorem without evaporation, y is the initial thickness and hfree the thickness at time t.
-/

open Real

namespace ThinningAndDryingOfALiquid

/-- For a film of uniform thickness y, the divergence (1/r) d(rq)/dr of the flux q = w²ry³/(3n) equals 2w²y³/(3n) at every radius r > 0. -/
theorem radial_flux_divergence_of_uniform_film (r w n y : ℝ) (hr : 0 < r) (hw : 0 < w) (hn : 0 < n) (hy : 0 < y) :
    deriv (fun r ↦ r * w ^ 2 * r * y ^ 3 / (3 * n)) r / r = 2 * w ^ 2 * y ^ 3 / (3 * n) := by
  have hder : HasDerivAt (fun r ↦ r * w ^ 2 * r * y ^ 3 / (3 * n)) _ r :=
    ((((hasDerivAt_id' _).mul_const (w ^ 2)).fun_mul (hasDerivAt_id' _)).mul_const (y ^ 3)).div_const (3 * n)
  rw [hder.deriv]
  field_simp
  ring

/-- For scaled thickness x > 0, the integrand 1/(1 + x³) of the drying time equals 1/[3(1 + x)] + (2 − x)/[3(1 − x + x²)], with the last denominator assumed nonzero. -/
theorem drying_time_integrand_partial_fractions (x : ℝ) (hx : 0 < x) (hne : 3 * (1 - x + x ^ 2) ≠ 0) :
    1 / (3 * (1 + x)) + (2 - x) / (3 * (1 - x + x ^ 2)) = 1 / (1 + x ^ 3) := by
  grind

/-- For positive initial thickness y and positive k, the thickness hfree = y/√(1 + 2ky²t) satisfies the thinning equation without evaporation, d(hfree)/dt = −k·hfree³, at every time t > 0. -/
theorem thickness_without_evaporation_solves_thinning_equation (y k t hfree : ℝ) (hy : 0 < y) (hk : 0 < k) (ht : 0 < t)
    (ehfree : hfree = y / √(1 + 2 * k * y ^ 2 * t)) :
    deriv (fun t ↦ y / √(1 + 2 * k * y ^ 2 * t)) t = (-k) * hfree ^ 3 := by
  subst ehfree
  have hder : HasDerivAt (fun t ↦ y / √(1 + 2 * k * y ^ 2 * t)) _ t :=
    (hasDerivAt_const _ y).fun_div ((((hasDerivAt_id' _).const_mul (2 * k * y ^ 2)).const_add 1).sqrt (by positivity)) (by positivity)
  rw [hder.deriv]
  ring

end ThinningAndDryingOfALiquid
